import Mathlib

/-!
# Proton drift and diffusion across an oxide film with traps

Protons released at flux J₀ from a reflecting anode diffuse (coefficient D) and drift (velocity v, uniform field) through an oxide of thickness L to an absorbing cathode, with capture time τ. Define a=L/√(Dτ), p=vL/(2D), s=√(p²+a²). With x the distance from the anode divided by L, u is the steady density in units of J₀L/D and jf the flux in units of J₀. The model requires jf=−du/dx+2pu, d(jf)/dx=−a²u, jf(0)=1, u(1)=0. The normalization constant is Anorm=1/(s·cosh(s)+p·sinh(s)). With tt=tanh(a)/a, delgen=(1−tt)p is the first-order relative field correction to the fraction reaching the cathode.

In the last two theorems, x is instead the unscaled distance from the anode of a proton sheet with charge σ per area. The length peak=x(L−x)/L is the sheet's peak potential between grounded electrodes divided by σ/ε, where ε is the oxide's permittivity.
-/

open Real

namespace ProtonDriftAndDiffusionAcrossAn

/-- The density u = Anorm·exp(px)·sinh(s(1−x)) and the flux jf = Anorm·exp(px)·[s·cosh(s(1−x)) + p·sinh(s(1−x))] satisfy −du/dx + 2pu = jf. -/
theorem density_and_flux_satisfy_drift_diffusion_relation (x a p s Anorm jf u : ℝ) (hx : 0 < x) (ha : 0 < a) (hp : 0 < p)
    (es : s = √(p ^ 2 + a ^ 2)) (eAnorm : Anorm = 1 / (s * cosh s + p * sinh s))
    (ejf : jf = Anorm * exp (p * x) * (s * cosh (s * (1 - x)) + p * sinh (s * (1 - x))))
    (eu : u = Anorm * exp (p * x) * sinh (s * (1 - x))) :
    (-deriv (fun x ↦ 1 / (√(p ^ 2 + a ^ 2) * cosh (√(p ^ 2 + a ^ 2)) + p * sinh (√(p ^ 2 + a ^ 2))) * exp (p * x) * sinh (√(p ^ 2 + a ^ 2) * (1 - x))) x) + 2 * p * u = jf := by
  subst eu ejf eAnorm es
  have hder : HasDerivAt (fun x ↦ 1 / (√(p ^ 2 + a ^ 2) * cosh (√(p ^ 2 + a ^ 2)) + p * sinh (√(p ^ 2 + a ^ 2))) * exp (p * x) * sinh (√(p ^ 2 + a ^ 2) * (1 - x))) _ x :=
    (((hasDerivAt_id' _).const_mul p).exp.const_mul (1 / (√(p ^ 2 + a ^ 2) * cosh (√(p ^ 2 + a ^ 2)) + p * sinh (√(p ^ 2 + a ^ 2))))).fun_mul (((hasDerivAt_id' _).const_sub 1).const_mul (√(p ^ 2 + a ^ 2))).sinh
  rw [hder.deriv]
  ring

/-- The density profile Anorm·exp(px)·sinh(s(1−x)) is zero at the cathode, x = 1. -/
theorem density_vanishes_at_cathode (a p : ℝ) (ha : 0 < a) (hp : 0 < p) :
    1 / (√(p ^ 2 + a ^ 2) * cosh (√(p ^ 2 + a ^ 2)) + p * sinh (√(p ^ 2 + a ^ 2))) * exp (p * 1) * sinh (√(p ^ 2 + a ^ 2) * (1 - 1)) = 0 := by
  norm_num

/-- The first-order relative correction (1 − tanh(a)/a)·p to the arrival fraction equals (p/a)(a − tanh a). -/
theorem first_field_correction_in_terms_of_p_over_a (a p tt delgen : ℝ) (ha : 0 < a) (hp : 0 < p) (ett : tt = tanh a / a)
    (edelgen : delgen = (1 - tt) * p) :
    delgen = p / a * (a - tanh a) := by
  subst edelgen ett
  field_simp

/-- For a charged sheet at x, the slopes peak/x and peak/(L − x) with which its potential rises from the two electrodes add up to 1, in units of σ/ε. -/
theorem sheet_potential_slopes_sum_to_one (x L peak : ℝ) (hx : 0 < x) (hL : 0 < L) (hne : L - x ≠ 0)
    (epeak : peak = x * (L - x) / L) :
    peak / x + peak / (L - x) = 1 := by
  subst epeak
  field_simp
  ring

/-- The peak potential of a charged sheet at x, divided by σ/ε, falls short of L/4 by exactly (x − L/2)²/L. -/
theorem sheet_peak_potential_deficit_from_quarter_thickness (x L peak : ℝ) (hx : 0 < x) (hL : 0 < L) (epeak : peak = x * (L - x) / L) :
    L / 4 - peak = (x - L / 2) ^ 2 / L := by
  subst epeak
  field_simp
  ring

end ProtonDriftAndDiffusionAcrossAn
